import Mathlib

/-!
# Ozone uptake in a deep hole: Knudsen diffusion with Langmuir saturation

An O₃ pulse enters a semi-infinite cylindrical hole of diameter dx by quasi-steady Knudsen diffusion, with mean speed vx and diffusivity dx·vx/3. The wall flux is density times vx/4. Molecules stick with probability sx·(1 − coverage), up to kx per unit area; there is no other loss.

The mouth density is nx, the exposure time tx, and the mouth fluence qx = nx·vx·tx/4. Lsym is the equivalent saturated length (coverage integrated over depth), and Lfront its large-dose form. The reduced dose is w = sx·qx/kx, and gw = w + exp(−w) − 1. The dose exponent ∂ln(Lsym)/∂ln(qx) is bw, whose formula is taken as given.

For heating at fixed pressure, duration and capacity, qx ∝ T^(−1/2) and sx ∝ exp(−E/(k_B·T)), with temperature T and activation energy E. Then ee = E/(k_B·T), and fw is the numerator in d ln(Lsym)/d ln(T) = fw/(4·gw).
-/

open Real

namespace OzoneUptakeInADeepHole

/-- The fresh wall's loss coefficient per unit depth, π·dx·sx·vx/4, divided by the product of cross-section and Knudsen diffusivity, equals 3·sx/dx². This ratio, the inverse square of the penetration length, does not contain the mean speed. -/
theorem wall_loss_over_diffusive_transport_independent_of_speed (dx sx vx : ℝ) (hdx : 0 < dx) (hsx : 0 < sx) (hvx : 0 < vx) :
    π * dx * sx * vx / 4 / (π * dx ^ 2 / 4 * (dx * vx / 3)) = 3 * sx / dx ^ 2 := by
  field_simp

/-- For Lfront = dx·√(2·(nx·vx·tx/4)/(3·kx)), the rate π·dx·kx·∂Lfront/∂tx at which the advancing front consumes molecules equals the diffusive supply (π·dx²/4)·(dx·vx/3)·nx/Lfront across the saturated stretch. -/
theorem square_root_front_balances_diffusive_supply (dx kx vx nx tx Lfront : ℝ) (hdx : 0 < dx) (hkx : 0 < kx) (hvx : 0 < vx) (hnx : 0 < nx)
    (htx : 0 < tx) (eLfront : Lfront = dx * √(2 * (nx * vx * tx / 4) / (3 * kx))) :
    π * dx * kx * deriv (fun tx ↦ dx * √(2 * (nx * vx * tx / 4) / (3 * kx))) tx = π * dx ^ 2 / 4 * (dx * vx / 3) * nx / Lfront := by
  subst eLfront
  have hder : HasDerivAt (fun tx ↦ dx * √(2 * (nx * vx * tx / 4) / (3 * kx))) _ tx :=
    ((((((hasDerivAt_id' _).const_mul (nx * vx)).div_const 4).const_mul 2).div_const (3 * kx)).sqrt (by positivity)).const_mul dx
  rw [hder.deriv]
  field_simp

/-- At positive reduced dose w, the dose exponent bw = w·(1 − exp(−w))/(2·gw) satisfies bw − 1/2 = (1 − (1 + w)·exp(−w))/(2·gw). -/
theorem dose_exponent_minus_half_formula (w gw bw : ℝ) (hw : 0 < w) (hne : 2 * gw ≠ 0) (egw : gw = w + exp (-w) - 1)
    (ebw : bw = w * (1 - exp (-w)) / (2 * gw)) :
    bw - 1 / 2 = (1 - (1 + w) * exp (-w)) / (2 * gw) := by
  subst ebw egw
  grind

/-- For Lsym = dx·√(2/(3·sx))·√(sx·qx/kx + exp(−sx·qx/kx) − 1), at fixed sticking probability, fluence and capacity, dx·(∂Lsym/∂dx)/Lsym = 1. That is, ∂ln(Lsym)/∂ln(dx) = 1. -/
theorem saturated_length_diameter_exponent_eq_one (dx sx qx kx Lsym : ℝ) (hdx : 0 < dx) (hsx : 0 < sx) (hqx : 0 < qx) (hkx : 0 < kx)
    (hne : Lsym ≠ 0)
    (eLsym : Lsym = dx * √(2 / (3 * sx)) * √(sx * qx / kx + exp ((-sx) * qx / kx) - 1)) :
    dx * deriv (fun dx ↦ dx * √(2 / (3 * sx)) * √(sx * qx / kx + exp ((-sx) * qx / kx) - 1)) dx / Lsym = 1 := by
  subst eLsym
  have hder : HasDerivAt (fun dx ↦ dx * √(2 / (3 * sx)) * √(sx * qx / kx + exp ((-sx) * qx / kx) - 1)) _ dx :=
    ((hasDerivAt_id' _).mul_const (√(2 / (3 * sx)))).mul_const (√(sx * qx / kx + exp ((-sx) * qx / kx) - 1))
  rw [hder.deriv]
  grind

/-- The expression (bw − 1/2)·ee − bw/2 for the temperature exponent with activated sticking equals fw/(4·gw), where fw = 2·ee − w − (2·ee + (2·ee − 1)·w)·exp(−w). -/
theorem temperature_exponent_as_single_fraction (w ee gw bw fw : ℝ) (hw : 0 < w) (hee : 0 < ee) (hne : 2 * gw ≠ 0) (hne1 : 4 * gw ≠ 0)
    (egw : gw = w + exp (-w) - 1) (ebw : bw = w * (1 - exp (-w)) / (2 * gw))
    (efw : fw = 2 * ee - w - (2 * ee + (2 * ee - 1) * w) * exp (-w)) :
    (bw - 1 / 2) * ee - bw / 2 = fw / (4 * gw) := by
  subst efw ebw egw
  grind

/-- At fixed ee, the derivative of the numerator 2·ee − w − (2·ee + (2·ee − 1)·w)·exp(−w) with respect to the reduced dose w is (1 + (2·ee − 1)·w)·exp(−w) − 1. -/
theorem temperature_exponent_numerator_derivative_in_reduced_dose (w ee : ℝ) (hw : 0 < w) (hee : 0 < ee) :
    deriv (fun w ↦ 2 * ee - w - (2 * ee + (2 * ee - 1) * w) * exp (-w)) w = (1 + (2 * ee - 1) * w) * exp (-w) - 1 := by
  have hder : HasDerivAt (fun w ↦ 2 * ee - w - (2 * ee + (2 * ee - 1) * w) * exp (-w)) _ w :=
    ((hasDerivAt_id' _).const_sub (2 * ee)).fun_sub ((((hasDerivAt_id' _).const_mul (2 * ee - 1)).const_add (2 * ee)).fun_mul (hasDerivAt_id' _).fun_neg.exp)
  rw [hder.deriv]
  ring

end OzoneUptakeInADeepHole
